import Mathlib

/-!
# Ellipsoidal coordinate identities and the potential of a dielectric oblate spheroid

An ellipsoid has semi-axes a, b, c along x, y, z, and P(s) = (s+a²)(s+b²)(s+c²). Ellipsoidal coordinates are the three roots s of x²/(s+a²) + y²/(s+b²) + z²/(s+c²) = 1. The first two theorems are algebraic identities with positive variables xi, eta, zt put in place of these roots; X2, Y2, Z2 are the resulting expressions for x², y², z².

The other two concern the oblate spheroid a = b = 5, c = 3, with s the largest root, zero on the surface. Write Λ(s) = (75/64)(4/√(s+9) − arctan(4/√(s+9))); L = Λ(0) is the depolarisation factor along z. The spheroid is a homogeneous linear dielectric, with permittivity kr times that of its surroundings, in a uniform unit applied field along z. The potential is taken as −Ez inside and z(−1 + (kr−1)EΛ(s)) outside, where E = 1/(1 + L(kr−1)) is the interior field.
-/

open Real

namespace EllipsoidalCoordinateIdentitiesAndThePotential

/-- For distinct positive semi-axes and positive xi, eta, zt, let X2 = (xi+a²)(eta+a²)(zt+a²)/((b²−a²)(c²−a²)), and let Y2 and Z2 follow by cyclic exchange of a, b, c. Then X2 + Y2 + Z2 = xi + eta + zt + a² + b² + c². -/
theorem sum_of_squared_coordinate_expressions (a b c xi eta zt X2 Y2 Z2 : ℝ) (ha : 0 < a) (hb : 0 < b) (hc : 0 < c) (hxi : 0 < xi)
    (heta : 0 < eta) (hzt : 0 < zt) (hne : (b ^ 2 - a ^ 2) * (c ^ 2 - a ^ 2) ≠ 0)
    (hne1 : (a ^ 2 - b ^ 2) * (c ^ 2 - b ^ 2) ≠ 0)
    (hne2 : (a ^ 2 - c ^ 2) * (b ^ 2 - c ^ 2) ≠ 0)
    (eX2 : X2 = (xi + a ^ 2) * (eta + a ^ 2) * (zt + a ^ 2) / ((b ^ 2 - a ^ 2) * (c ^ 2 - a ^ 2)))
    (eY2 : Y2 = (xi + b ^ 2) * (eta + b ^ 2) * (zt + b ^ 2) / ((a ^ 2 - b ^ 2) * (c ^ 2 - b ^ 2)))
    (eZ2 : Z2 = (xi + c ^ 2) * (eta + c ^ 2) * (zt + c ^ 2) / ((a ^ 2 - c ^ 2) * (b ^ 2 - c ^ 2))) :
    X2 + Y2 + Z2 = xi + eta + zt + a ^ 2 + b ^ 2 + c ^ 2 := by
  subst eZ2 eY2 eX2
  grind

/-- For positive semi-axes and distinct positive xi, eta, zt, twice the sum of P′(xi)/((xi−eta)(xi−zt)) over the three cyclic permutations of xi, eta, zt equals 6, where P′ = dP/ds. -/
theorem twice_cyclic_sum_of_cubic_derivatives_eq_six (a b c xi eta zt : ℝ) (ha : 0 < a) (hb : 0 < b) (hc : 0 < c) (hxi : 0 < xi)
    (heta : 0 < eta) (hzt : 0 < zt) (hne : (xi - eta) * (xi - zt) ≠ 0)
    (hne1 : (eta - zt) * (eta - xi) ≠ 0) (hne2 : (zt - xi) * (zt - eta) ≠ 0) :
    2 * (deriv (fun s ↦ (s + a ^ 2) * (s + b ^ 2) * (s + c ^ 2)) xi / ((xi - eta) * (xi - zt)) + deriv (fun s ↦ (s + a ^ 2) * (s + b ^ 2) * (s + c ^ 2)) eta / ((eta - zt) * (eta - xi)) + deriv (fun s ↦ (s + a ^ 2) * (s + b ^ 2) * (s + c ^ 2)) zt / ((zt - xi) * (zt - eta))) = 6 := by
  have hder1 : HasDerivAt (fun s ↦ (s + a ^ 2) * (s + b ^ 2) * (s + c ^ 2)) _ xi :=
    (((hasDerivAt_id' _).add_const (a ^ 2)).fun_mul ((hasDerivAt_id' _).add_const (b ^ 2))).fun_mul ((hasDerivAt_id' _).add_const (c ^ 2))
  have hder2 : HasDerivAt (fun s ↦ (s + a ^ 2) * (s + b ^ 2) * (s + c ^ 2)) _ eta :=
    (((hasDerivAt_id' _).add_const (a ^ 2)).fun_mul ((hasDerivAt_id' _).add_const (b ^ 2))).fun_mul ((hasDerivAt_id' _).add_const (c ^ 2))
  have hder3 : HasDerivAt (fun s ↦ (s + a ^ 2) * (s + b ^ 2) * (s + c ^ 2)) _ zt :=
    (((hasDerivAt_id' _).add_const (a ^ 2)).fun_mul ((hasDerivAt_id' _).add_const (b ^ 2))).fun_mul ((hasDerivAt_id' _).add_const (c ^ 2))
  rw [hder1.deriv, hder2.deriv, hder3.deriv]
  grind

/-- For the oblate spheroid with semi-axes 5, 5, 3 and for s > 0, the factor Λ in the exterior potential has derivative dΛ/ds = −(75/2)/((√(s+9))³(s+25)). -/
theorem derivative_of_oblate_decaying_factor (s : ℝ) (hs : 0 < s) :
    deriv (fun s ↦ 75 / 64 * (4 / √(s + 9) - arctan (4 / √(s + 9)))) s = (-(75 / 2)) / ((√(s + 9)) ^ 3 * (s + 25)) := by
  have hder : HasDerivAt (fun s ↦ 75 / 64 * (4 / √(s + 9) - arctan (4 / √(s + 9)))) _ s :=
    (((hasDerivAt_const _ 4).fun_div (((hasDerivAt_id' _).add_const 9).sqrt (by positivity)) (by positivity)).fun_sub ((hasDerivAt_const _ 4).fun_div (((hasDerivAt_id' _).add_const 9).sqrt (by positivity)) (by positivity)).arctan).const_mul (75 / 64)
  rw [hder.deriv]
  field_simp
  rw [Real.sq_sqrt (by positivity)]
  ring

/-- At the pole s = 0, z = √(0+9) = 3 of the spheroid with semi-axes 5, 5, 3, the exterior potential z(−1 + (kr−1)EL) equals the interior potential −Ez. Here kr > 0 and E = 1/(1 + L(kr−1)), with nonzero denominator. -/
theorem exterior_and_interior_potentials_agree_at_pole (kr : ℝ) (hkr : 0 < kr)
    (hne : 1 + 75 / 64 * (4 / √(0 + 9) - arctan (4 / √(0 + 9))) * (kr - 1) ≠ 0)
    (hne1 : √(0 + 9) ≠ 0) :
    √(0 + 9) * ((-1) + (kr - 1) * (1 / (1 + 75 / 64 * (4 / √(0 + 9) - arctan (4 / √(0 + 9))) * (kr - 1))) * (75 / 64 * (4 / √(0 + 9) - arctan (4 / √(0 + 9))))) = (-(1 / (1 + 75 / 64 * (4 / √(0 + 9) - arctan (4 / √(0 + 9))) * (kr - 1)))) * √(0 + 9) := by
  grind

end EllipsoidalCoordinateIdentitiesAndThePotential
